import Mathlib

/-!
# One-loop flow and exponents of the chiral Ising Gross–Neveu–Yukawa model

Massless fermions (Nd four-component flavours, n = 4Nd) couple to a real scalar in dimension D = 4−ep. With Yukawa coupling g and quartic coupling λ, put y = g²/(16π²) and ρ = λ/g². The logarithmic scale ell grows towards low energies.

The premises are the one-loop flows dy/d(ell) = ep·y−(n+6)y² and dρ/d(ell) = −y[3ρ²+(n−6)ρ−12n]. At the stable fixed point, where y equals ys = ep/(n+6), the scalar and fermion anomalous dimensions are η_φ = n·ys and η_ψ = ys, and the correlation-length exponent ν obeys 1/ν = 2−(ρ+n)ys.

The initial value of y is yi, its running value is yl, and Xs is the denominator of yl. The discriminant of the square bracket, as a polynomial in n, has linear coefficient wa and constant term wb. Further, cphi = η_φ/ep and cpsi = η_ψ/ep. At Nd = 1/4 (one two-component Majorana field), phA = η_φ/ep and nuA = (2−1/ν)/ep.
-/

open Real

namespace OneLoopFlowAndExponentsOf

/-- The discriminant (n−6)² + 4·3·12·n of the quadratic 3ρ² + (n−6)ρ − 12n in the flow of the coupling ratio equals n² + 132n + 36. -/
theorem coupling_ratio_flow_discriminant (n wa wb : ℝ) (hn : 0 < n) (ewa : wa = 4 * 3 * 12 - 2 * 6) (ewb : wb = 6 ^ 2) :
    (n - 6) ^ 2 + 4 * 3 * 12 * n = n ^ 2 + wa * n + wb := by
  subst ewb ewa
  ring

/-- The running coupling yl = yi·exp(ep·ell)/Xs, with Xs = 1 + (yi/ys)(exp(ep·ell) − 1), satisfies the one-loop flow equation: its derivative with respect to ell is ep·yl − (n+6)·yl². -/
theorem running_yukawa_coupling_solves_flow_equation (ep n ell yi ys Xs yl : ℝ) (hep : 0 < ep) (hn : 0 < n) (hell : 0 < ell) (hyi : 0 < yi)
    (hne : Xs ≠ 0) (hne1 : 1 + yi / (ep / (n + 6)) * (exp (ep * ell) - 1) ≠ 0)
    (eys : ys = ep / (n + 6)) (eXs : Xs = 1 + yi / ys * (exp (ep * ell) - 1))
    (eyl : yl = yi * exp (ep * ell) / Xs) :
    deriv (fun ell ↦ yi * exp (ep * ell) / (1 + yi / (ep / (n + 6)) * (exp (ep * ell) - 1))) ell = ep * yl - (n + 6) * yl ^ 2 := by
  subst eyl eXs eys
  have hder : HasDerivAt (fun ell ↦ yi * exp (ep * ell) / (1 + yi / (ep / (n + 6)) * (exp (ep * ell) - 1))) _ ell :=
    (((hasDerivAt_id' _).const_mul ep).exp.const_mul yi).fun_div (((((hasDerivAt_id' _).const_mul ep).exp.sub_const 1).const_mul (yi / (ep / (n + 6)))).const_add 1) hne1
  rw [hder.deriv]
  field_simp

/-- The derivative of the denominator Xs with respect to ell, divided by Xs, equals n+6 times the running coupling yl. -/
theorem log_derivative_of_yukawa_denominator (ep n ell yi ys Xs yl : ℝ) (hep : 0 < ep) (hn : 0 < n) (hell : 0 < ell) (hyi : 0 < yi)
    (hne : Xs ≠ 0) (eys : ys = ep / (n + 6)) (eXs : Xs = 1 + yi / ys * (exp (ep * ell) - 1))
    (eyl : yl = yi * exp (ep * ell) / Xs) :
    deriv (fun ell ↦ 1 + yi / (ep / (n + 6)) * (exp (ep * ell) - 1)) ell / Xs = (n + 6) * yl := by
  subst eyl eXs eys
  have hder : HasDerivAt (fun ell ↦ 1 + yi / (ep / (n + 6)) * (exp (ep * ell) - 1)) _ ell :=
    ((((hasDerivAt_id' _).const_mul ep).exp.sub_const 1).const_mul (yi / (ep / (n + 6)))).const_add 1
  rw [hder.deriv]
  field_simp

/-- For n = 4Nd, the one-loop scalar anomalous dimension n·ep/(n+6) equals ep times 2Nd/(2Nd+3). -/
theorem scalar_anomalous_dimension_in_terms_of_flavour_number (ep Nd cphi : ℝ) (hep : 0 < ep) (hNd : 0 < Nd) (ecphi : cphi = 2 * Nd / (2 * Nd + 3)) :
    4 * Nd * (ep / (4 * Nd + 6)) = ep * cphi := by
  subst ecphi
  field_simp
  ring

/-- For n = 4Nd, the one-loop fermion anomalous dimension ep/(n+6) equals ep times 1/(2(2Nd+3)). -/
theorem fermion_anomalous_dimension_in_terms_of_flavour_number (ep Nd cpsi : ℝ) (hep : 0 < ep) (hNd : 0 < Nd) (ecpsi : cpsi = 1 / (2 * (2 * Nd + 3))) :
    ep / (4 * Nd + 6) = ep * cpsi := by
  subst ecpsi
  ring

/-- With the one-loop coefficients nuA and phA evaluated at Nd = 1/4, the exponents 1/ν = 2 − ep·nuA and η_φ = ep·phA satisfy 1/ν = (D − η_φ)/2, where D = 4 − ep. -/
theorem majorana_one_loop_exponents_satisfy_scaling_relation (ep nuA phA : ℝ) (hep : 0 < ep)
    (enuA : nuA = (10 * (1 / 4) + 3 + √(4 * (1 / 4) ^ 2 + 132 * (1 / 4) + 9)) / (6 * (2 * (1 / 4) + 3)))
    (ephA : phA = 2 * (1 / 4) / (2 * (1 / 4) + 3)) :
    2 - ep * nuA = (4 - ep - ep * phA) / 2 := by
  subst ephA enuA
  ring

end OneLoopFlowAndExponentsOf
